import Mathlib

/-!
# Bond tension and bond coupling in a model water molecule with fixed bond lengths

A model water molecule consists of classical point masses: oxygen of mass mo and two hydrogens of mass mh. Ideal constraints hold each O–H distance at dd; the bond angle ts is free. The reduced mass is mus = 1/(1/mo + 1/mh).

For a single constrained bond, the Lagrange multiplier is the tension mus·|u|²/dd + mus·g. Here u is the relative velocity, and g is the component along the bond of the relative acceleration that the applied forces alone would produce. The symbol fp is the magnitude of two opposite applied forces pulling the atoms apart along the bond.

With both bonds constrained, the multipliers obey linear equations whose matrix has diagonal elements 1/mus and off-diagonal elements cos(ts)/mo. Their ratio, off-diagonal to diagonal, is the coupling coefficient kaps. The tension formula and these matrix elements are taken as given.
-/

open Real

namespace BondTensionAndBondCouplingIn

/-- For a single O–H pair at rest, with applied forces fp on the hydrogen and −fp on the oxygen along the direction from O to H, the tension formula gives exactly fp. -/
theorem single_bond_tension_at_rest_eq_applied_load (mo mh dd fp : ℝ) (hmo : 0 < mo) (hmh : 0 < mh) (hdd : 0 < dd) (hfp : 0 < fp) :
    1 / (1 / mo + 1 / mh) * (0 ^ 2 + 0 ^ 2) / dd + 1 / (1 / mo + 1 / mh) * (fp / mh - (-fp) / mo) = fp := by
  field_simp
  ring

/-- The coupling coefficient of the two O–H bonds, written with the reduced mass as mus·cos(ts)/mo, equals kaps = mh·cos(ts)/(mh + mo). -/
theorem bond_coupling_eq_hydrogen_mass_fraction_mul_cos_angle (mo mh ts kaps mus : ℝ) (hmo : 0 < mo) (hmh : 0 < mh) (hts : 0 < ts)
    (ekaps : kaps = mh * cos ts / (mh + mo)) (emus : mus = 1 / (1 / mo + 1 / mh)) :
    mus * cos ts / mo = kaps := by
  subst emus ekaps
  field_simp

end BondTensionAndBondCouplingIn
